import Mathlib

/-!
# Radial Dirac functions for the hyperfine splitting of H-like and Li-like ions

The hyperfine splitting of an s level involves h = −PQ/r², where P, Q are radial Dirac functions obeying dP/dr = P/r + (W+1)Q, dQ/dr = −Q/r − (W−1)P. Here W is the energy, including rest energy, minus the potential energy; units are ħ/(mc) and mc². Electrons are independent.

For a point nucleus, aS = a = Zα, gS = γ = √(1−a²), Ns = N = √(2(1+γ)), tS = t = a/(1+γ). The 2s state has energy E = N/2 and the form P = Cr^γ e^(−λr)(1−pr), Q = −tCr^γ e^(−λr)(1−qr), with lS = λ, pS = p, qS = q.

Inside a spherical shell of nuclear charge, W is constant; ww = W−1 > 0, so ww+2 = W+1, and kS = k = √(W²−1). Pin and Qin are the unnormalised P and Q there at radius r.
-/

open Real

namespace RadialDiracFunctionsForTheHyperfine

/-- The point-nucleus 2s parameters E = N/2, λ = a/N, p = 2λ/[N(N−1)] and q = 2λ/[(N+2)(N−1)] satisfy γp + taq = t(E+1) − λ, the condition on the coefficient of r^γ in the first radial Dirac equation. -/
theorem two_s_parameters_satisfy_coefficient_condition (Ns aS gS lS pS qS tS : ℝ) (hNs : 0 < Ns) (hne : Ns * (Ns - 1) ≠ 0)
    (hne1 : (Ns + 2) * (Ns - 1) ≠ 0) (hne2 : 1 + gS ≠ 0) (eaS : aS = Ns * √(4 - Ns ^ 2) / 2)
    (egS : gS = Ns ^ 2 / 2 - 1) (elS : lS = aS / Ns) (epS : pS = 2 * lS / (Ns * (Ns - 1)))
    (eqS : qS = 2 * lS / ((Ns + 2) * (Ns - 1))) (etS : tS = aS / (1 + gS)) :
    gS * pS + tS * aS * qS = tS * (Ns / 2 + 1) - lS := by
  subst etS eqS epS elS egS eaS
  grind

/-- The three-term expression in N for the mean of (1−pr)(1−qr) in the point-nucleus 2s hyperfine integral simplifies to 2/[(N+2)(N−1)²]. -/
theorem two_s_hyperfine_mean_simplifies (Ns : ℝ) (hNs : 0 < Ns) (hne : Ns * (Ns + 2) * (Ns - 1) ≠ 0)
    (hne1 : Ns * (Ns + 2) * (Ns - 1) ^ 2 ≠ 0) (hne2 : (Ns + 2) * (Ns - 1) ^ 2 ≠ 0) :
    1 - 2 * (Ns + 1) * (Ns ^ 2 - 3) / (Ns * (Ns + 2) * (Ns - 1)) + (Ns ^ 2 - 2) * (Ns ^ 2 - 3) / (Ns * (Ns + 2) * (Ns - 1) ^ 2) = 2 / ((Ns + 2) * (Ns - 1) ^ 2) := by
  grind

/-- Inside the charged shell, P = sin kr and Q = [k/(W+1)][cos kr − (sin kr)/(kr)] satisfy dP/dr = P/r + (W+1)Q for r > 0. -/
theorem shell_interior_solves_first_dirac_equation (r ww kS Pin Qin : ℝ) (hr : 0 < r) (hww : 0 < ww) (ekS : kS = √(ww * (ww + 2)))
    (ePin : Pin = sin (kS * r))
    (eQin : Qin = kS / (ww + 2) * (cos (kS * r) - sin (kS * r) / (kS * r))) :
    deriv (fun r ↦ sin (√(ww * (ww + 2)) * r)) r = Pin / r + (ww + 2) * Qin := by
  subst eQin ePin ekS
  have hder : HasDerivAt (fun r ↦ sin (√(ww * (ww + 2)) * r)) _ r :=
    ((hasDerivAt_id' _).const_mul (√(ww * (ww + 2)))).sin
  rw [hder.deriv]
  field_simp
  ring

/-- Inside the charged shell, P = sin kr and Q = [k/(W+1)][cos kr − (sin kr)/(kr)] satisfy dQ/dr = −Q/r − (W−1)P for r > 0. -/
theorem shell_interior_solves_second_dirac_equation (r ww kS Pin Qin : ℝ) (hr : 0 < r) (hww : 0 < ww) (ekS : kS = √(ww * (ww + 2)))
    (ePin : Pin = sin (kS * r))
    (eQin : Qin = kS / (ww + 2) * (cos (kS * r) - sin (kS * r) / (kS * r))) :
    deriv (fun r ↦ √(ww * (ww + 2)) / (ww + 2) * (cos (√(ww * (ww + 2)) * r) - sin (√(ww * (ww + 2)) * r) / (√(ww * (ww + 2)) * r))) r = (-Qin) / r - ww * Pin := by
  subst eQin ePin ekS
  have hder : HasDerivAt (fun r ↦ √(ww * (ww + 2)) / (ww + 2) * (cos (√(ww * (ww + 2)) * r) - sin (√(ww * (ww + 2)) * r) / (√(ww * (ww + 2)) * r))) _ r :=
    (((hasDerivAt_id' _).const_mul (√(ww * (ww + 2)))).cos.fun_sub (((hasDerivAt_id' _).const_mul (√(ww * (ww + 2)))).sin.fun_div ((hasDerivAt_id' _).const_mul (√(ww * (ww + 2)))) (by positivity))).const_mul (√(ww * (ww + 2)) / (ww + 2))
  rw [hder.deriv]
  field_simp
  rw [Real.sq_sqrt (by positivity)]
  ring

/-- For the radial functions inside the charged shell, h = −PQ/r² equals [k²(W−1)r/3]·G(kr), where G(y) = 3 sin y (sin y − y cos y)/y⁴. -/
theorem shell_interior_hyperfine_integrand_closed_form (r ww kS Pin Qin : ℝ) (hr : 0 < r) (hww : 0 < ww) (ekS : kS = √(ww * (ww + 2)))
    (ePin : Pin = sin (kS * r))
    (eQin : Qin = kS / (ww + 2) * (cos (kS * r) - sin (kS * r) / (kS * r))) :
    (-Pin) * Qin / r ^ 2 = kS ^ 2 * ww * r / 3 * (3 * sin (kS * r) * (sin (kS * r) - kS * r * cos (kS * r)) / (kS * r) ^ 4) := by
  subst eQin ePin ekS
  field_simp
  rw [Real.sq_sqrt (by positivity)]
  ring

end RadialDiracFunctionsForTheHyperfine
